import Mathlib

/-!
# Dispersion coefficient C₆ of unlike atoms: London's formula and a combination rule

Two neutral, spherical ground-state atoms A and B at distance R have dispersion energy −C₆/R⁶ (atomic units; second-order dipole–dipole interaction without overlap, exchange or retardation). Here C₆ = (3/2) Σ f_A f_B/(ab(a+b)), summed over the excitation frequencies a of A and b of B, with oscillator strengths f_A and f_B. The Casimir–Polder formula rewrites this sum as an integral over u of the product of the polarizabilities at imaginary frequency iu; that of A is Σ f_A/(a²+u²).

In the one-frequency model, A and B have the single frequencies wa and wb, with strengths ala·wa² and alb·wb², where ala and alb are their static polarizabilities. The C₆ coefficients of the like pairs AA and BB are ca and cb, so that wa = 4·ca/(3·ala²) and wb = 4·cb/(3·alb²). All variables are positive. The theorems are algebraic steps of this derivation.
-/

open Real

namespace DispersionCoefficientCOfUnlikeAtoms

/-- For distinct excitation frequencies a and b, the product of the polarizability factors 1/(a²+u²) and 1/(b²+u²) equals their difference divided by b² − a². -/
theorem polarizability_product_partial_fractions (u a b : ℝ) (hu : 0 < u) (ha : 0 < a) (hb : 0 < b) (hne : b ^ 2 - a ^ 2 ≠ 0) :
    (1 / (a ^ 2 + u ^ 2) - 1 / (b ^ 2 + u ^ 2)) / (b ^ 2 - a ^ 2) = 1 / ((a ^ 2 + u ^ 2) * (b ^ 2 + u ^ 2)) := by
  field_simp
  ring

/-- For distinct frequencies a and b, the difference π/(2a) − π/(2b) divided by b² − a² equals π/(2ab(a+b)). The terms π/(2a) and π/(2b) are the integrals of 1/(a²+u²) and 1/(b²+u²) over u ≥ 0, taken here as given. -/
theorem partial_fraction_integral_values_combine (a b : ℝ) (ha : 0 < a) (hb : 0 < b) (hne : b ^ 2 - a ^ 2 ≠ 0) :
    (π / (2 * a) - π / (2 * b)) / (b ^ 2 - a ^ 2) = π / (2 * a * b * (a + b)) := by
  field_simp
  ring

/-- With oscillator strengths ala·wa² and alb·wb², the single term of the sum for C₆ equals London's formula, (3/2)·ala·alb·wa·wb/(wa+wb). -/
theorem single_frequency_term_eq_london_formula (ala alb wa wb : ℝ) (hala : 0 < ala) (halb : 0 < alb) (hwa : 0 < wa) (hwb : 0 < wb) :
    3 / 2 * (ala * wa ^ 2) * (alb * wb ^ 2) / (wa * wb * (wa + wb)) = 3 / 2 * ala * alb * wa * wb / (wa + wb) := by
  field_simp

/-- Substituting wa = 4·ca/(3·ala²) and wb = 4·cb/(3·alb²) into London's formula gives the combination rule 2·ala·alb·ca·cb/(ala²·cb + alb²·ca) for the unlike coefficient. -/
theorem london_formula_eq_combination_rule (ala alb ca cb : ℝ) (hala : 0 < ala) (halb : 0 < alb) (hca : 0 < ca) (hcb : 0 < cb) :
    3 / 2 * ala * alb * (4 * ca / (3 * ala ^ 2)) * (4 * cb / (3 * alb ^ 2)) / (4 * ca / (3 * ala ^ 2) + 4 * cb / (3 * alb ^ 2)) = 2 * ala * alb * ca * cb / (ala ^ 2 * cb + alb ^ 2 * ca) := by
  field_simp
  ring

/-- With C₆ given by the combination rule, ala·alb/C₆ is the average of ala²/ca and alb²/cb. That is, the reduced coefficient C₆/(ala·alb) is the harmonic mean of the reduced like coefficients ca/ala² and cb/alb². -/
theorem combination_rule_reduced_coefficient_is_harmonic_mean (ala alb ca cb : ℝ) (hala : 0 < ala) (halb : 0 < alb) (hca : 0 < ca) (hcb : 0 < cb) :
    ala * alb / (2 * ala * alb * ca * cb / (ala ^ 2 * cb + alb ^ 2 * ca)) = (ala ^ 2 / ca + alb ^ 2 / cb) / 2 := by
  field_simp

end DispersionCoefficientCOfUnlikeAtoms
